import Mathlib

/-!
# Current pulse and recovery of a capacitively quenched avalanche diode

A single-photon avalanche diode with constant capacitance cc starts at excess voltage ve above breakdown. Its avalanche current cur starts from the value seed and obeys d(cur)/dt = bb·v·cur, where bb is a positive constant, t time and v the excess voltage. The capacitance is isolated: cc·dv/dt = −cur. The pulse peaks at time tq, and vm = √(ve² + 2·seed/(bb·cc)) is the final depth below breakdown. Define K = cur + bb·cc·v²/2.

Two variants are treated. In the first, rr is a series resistance that lowers the driving voltage to v − rr·cur, and rho = bb·cc·ve·rr; in the theorem containing rho, v is the excess voltage divided by ve. In the second, rr is the supply resistor, which adds the charging current (ve − v)/rr, and lam = bb·ve·rr·cc is the ratio of recharge time to growth time.
-/

open Real

namespace CurrentPulseAndRecoveryOfA

/-- With s = bb·vm·(t − tq)/2, the pulse shape 1/cosh² s has a time derivative equal to itself times bb times the excess voltage −vm·tanh s. -/
theorem sech_squared_pulse_obeys_growth_law (t tq bb vm : ℝ) (ht : 0 < t) (htq : 0 < tq) (hbb : 0 < bb) (hvm : 0 < vm) :
    deriv (fun t ↦ 1 / (cosh (bb * vm * (t - tq) / 2)) ^ 2) t = (-bb) * vm * tanh (bb * vm * (t - tq) / 2) / (cosh (bb * vm * (t - tq) / 2)) ^ 2 := by
  have hder : HasDerivAt (fun t ↦ 1 / (cosh (bb * vm * (t - tq) / 2)) ^ 2) _ t :=
    (hasDerivAt_const _ 1).fun_div (((((hasDerivAt_id' _).sub_const tq).const_mul (bb * vm)).div_const 2).cosh.fun_pow 2) (by positivity)
  rw [hder.deriv]
  simp only [Real.sinh_eq, Real.cosh_eq, Real.tanh_eq_sinh_div_cosh]
  field_simp
  ring

/-- For the small-seed peak delay L/(bb·ve), with L = ln(2·bb·cc·ve²/seed), ve times the derivative with respect to ve equals (2 − L)/(bb·ve). -/
theorem peak_delay_derivative_in_excess_voltage (bb cc ve seed : ℝ) (hbb : 0 < bb) (hcc : 0 < cc) (hve : 0 < ve) (hseed : 0 < seed) :
    ve * deriv (fun ve ↦ log (2 * bb * cc * ve ^ 2 / seed) / (bb * ve)) ve = (2 - log (2 * bb * cc * ve ^ 2 / seed)) / (bb * ve) := by
  have hder : HasDerivAt (fun ve ↦ log (2 * bb * cc * ve ^ 2 / seed) / (bb * ve)) _ ve :=
    (((((hasDerivAt_id' _).fun_pow 2).const_mul (2 * bb * cc)).div_const seed).log (by positivity)).fun_div ((hasDerivAt_id' _).const_mul bb) (by positivity)
  rw [hder.deriv]
  field_simp
  ring

/-- The current I = ve/(rho·rr)·[1 + rho·v − (1 + rho)·exp(rho·(v − 1))], as a function of the excess voltage V = ve·v, satisfies dI/dV = −(rho/(ve·rr))·(V − rr·I), where rr is the series resistance. -/
theorem current_voltage_curve_solves_series_resistance_equation (ve rr rho v : ℝ) (hve : 0 < ve) (hrr : 0 < rr) (hrho : 0 < rho) :
    deriv (fun v ↦ ve / (rho * rr) * (1 + rho * v - (1 + rho) * exp (rho * (v - 1)))) v / ve = (-(rho / (ve * rr))) * (ve * v - ve / rho * (1 + rho * v - (1 + rho) * exp (rho * (v - 1)))) := by
  have hder : HasDerivAt (fun v ↦ ve / (rho * rr) * (1 + rho * v - (1 + rho) * exp (rho * (v - 1)))) _ v :=
    ((((hasDerivAt_id' _).const_mul rho).const_add 1).fun_sub ((((hasDerivAt_id' _).sub_const 1).const_mul rho).exp.const_mul (1 + rho))).const_mul (ve / (rho * rr))
  rw [hder.deriv]
  field_simp
  ring

/-- In units of cc·ve, take the approximate contributions to the avalanche charge for large lam: 2 − 2(ln lam − 1)/lam from the capacitance and 2·ln(lam)/lam from the supply resistor up to the voltage minimum, and 2/lam after it. They add up to 2(1 + 2/lam). -/
theorem logarithms_cancel_in_avalanche_charge_sum (lam : ℝ) (hlam : 0 < lam) :
    2 - 2 * (log lam - 1) / lam + 2 * log lam / lam + 2 / lam = 2 * (1 + 2 / lam) := by
  ring

/-- The excess voltage V = ve·(1 − 2·exp(−t/(rr·cc))), with t counted from the pulse, satisfies cc·dV/dt = (ve − V)/rr, the equation for recharging through the supply resistor rr without avalanche current. -/
theorem recovery_voltage_solves_recharge_equation (t cc ve rr : ℝ) (ht : 0 < t) (hcc : 0 < cc) (hve : 0 < ve) (hrr : 0 < rr) :
    cc * deriv (fun t ↦ ve * (1 - 2 * exp ((-t) / (rr * cc)))) t = (ve - ve * (1 - 2 * exp ((-t) / (rr * cc)))) / rr := by
  have hder : HasDerivAt (fun t ↦ ve * (1 - 2 * exp ((-t) / (rr * cc)))) _ t :=
    ((((hasDerivAt_id' _).fun_neg.div_const (rr * cc)).exp.const_mul 2).const_sub 1).const_mul ve
  rw [hder.deriv]
  field_simp
  ring

end CurrentPulseAndRecoveryOfA
